import Mathlib

/-!
# Siloxane conversion in a closed interface with trapped water

In a closed interface between two oxide surfaces, silanol condenses reversibly: 2 SiOH ⇌ Si–O–Si + H₂O. The three populations are ideal, temperature and volume are fixed, and no siloxane bridges exist initially. Here x is the condensed fraction of silanol pairs, w the initial number of water molecules per pair, and k the pair-counted equilibrium constant, four times the constant defined with individual silanol groups.

Mass action, k = x(w + x)/(1 − x)², makes the equilibrium conversion a root of P = k(1 − x)² − x(w + x), whose discriminant is D = w² + 4k(1 + w). The physical root is x = 2k/(2k + w + √D). If water is removed before the interface is closed, w is replaced by the net water per pair; the value −1 means a net removal of one molecule per pair.
-/

open Real

namespace SiloxaneConversionInAClosedInterface

/-- For positive x, w and k, the square of the derivative of the mass-action polynomial P with respect to the conversion x equals D + 4(k − 1)P. -/
theorem mass_action_polynomial_slope_squared (x w k D P : ℝ) (hx : 0 < x) (hw : 0 < w) (hk : 0 < k) (eD : D = w ^ 2 + 4 * k * (1 + w))
    (eP : P = k * (1 - x) ^ 2 - x * (w + x)) :
    (deriv (fun x ↦ k * (1 - x) ^ 2 - x * (w + x)) x) ^ 2 = D + 4 * (k - 1) * P := by
  subst eP eD
  have hder : HasDerivAt (fun x ↦ k * (1 - x) ^ 2 - x * (w + x)) _ x :=
    ((((hasDerivAt_id' _).const_sub 1).fun_pow 2).const_mul k).fun_sub ((hasDerivAt_id' _).fun_mul ((hasDerivAt_id' _).const_add w))
  rw [hder.deriv]
  ring

/-- For k > 0 and a nonzero denominator, the conversion formula 2k/(2k + w + √D) gives 1, full conversion, when w is replaced by a net water of −1 per silanol pair. -/
theorem conversion_formula_eq_one_at_net_water_neg_one (k : ℝ) (hk : 0 < k) (hne : 2 * k + (-1) + √((-1) ^ 2 + 4 * k * (1 + (-1))) ≠ 0) :
    2 * k / (2 * k + (-1) + √((-1) ^ 2 + 4 * k * (1 + (-1)))) = 1 := by
  grind

end SiloxaneConversionInAClosedInterface
